import Mathlib

/-!
# A phonon mode damped by Ohmic baths: self-energy integrand and resonant response

A phonon mode with coordinate X = b + b† and frequency W0 is coupled linearly to baths of harmonic oscillators (ħ = 1). An oscillator of frequency y and coupling g also adds a term (g²/y)X² to the Hamiltonian. At frequency w, it contributes g²[2y/(w² − y²) + 2/y] to the mode's retarded self-energy: its free propagator plus the local term. The baths are Ohmic: a bath with damping rate ga has the spectral density ga·y/(2π·W0), which is g² summed per unit oscillator frequency. A second bath has damping rate gb. With infinite cutoff and total damping γ, the susceptibility χ of X has the imaginary part Im χ(w) = 2·W0·γ·w/((w² − W0²)² + γ²w²). These expressions are taken as given, and all frequencies and damping rates are positive.
-/

open Real

namespace APhononModeDampedByOhmic

/-- For w² ≠ y², the Ohmic spectral density times the sum of the oscillator propagator and the local term equals (ga/(π·W0))·w²/(w² − y²). This is the integrand, over y, of one bath's retarded self-energy. -/
theorem ohmic_self_energy_integrand_simplifies (w W0 ga y : ℝ) (hw : 0 < w) (hW0 : 0 < W0) (hga : 0 < ga) (hy : 0 < y)
    (hne : w ^ 2 - y ^ 2 ≠ 0) :
    ga * y / (2 * π * W0) * (2 * y / (w ^ 2 - y ^ 2) + 2 / y) = ga / (π * W0) * w ^ 2 / (w ^ 2 - y ^ 2) := by
  field_simp
  ring

/-- For two baths with total damping ga + gb, the expression for Im χ at the mode frequency w = W0 equals 2/(ga + gb). -/
theorem im_susceptibility_at_mode_frequency_eq_two_div_total_damping (W0 ga gb : ℝ) (hW0 : 0 < W0) (hga : 0 < ga) (hgb : 0 < gb)
    (hne : (W0 ^ 2 - W0 ^ 2) ^ 2 + (ga + gb) ^ 2 * W0 ^ 2 ≠ 0) :
    2 * W0 * (ga + gb) * W0 / ((W0 ^ 2 - W0 ^ 2) ^ 2 + (ga + gb) ^ 2 * W0 ^ 2) = 2 / (ga + gb) := by
  field_simp
  ring

end APhononModeDampedByOhmic
